import Mathlib

/-!
# Schottky diode with series resistance: curvature of the current and Newton step

A Schottky diode carries a steady current I through an ohmic series resistance R_s at the applied voltage V. The junction obeys the exponential law, so that I = I_s[exp((V − I R_s)/a) − 1]. Here I_s is the saturation current and a = nkT/q, with ideality factor n, Boltzmann constant k, absolute temperature T and elementary charge q. I_s, R_s, n and T are positive and constant.

The symbol x stands for the dimensionless current R_s(I + I_s)/a, and in the Newton step for a positive trial value of it. The symbol y is ln ρ + ρ + V/a with ρ = I_s R_s/a. The circuit equation then reads x + ln x = y, and the second derivative of the current is d²I/dV² = x/(1 + x)³ / (a R_s).
-/

open Real

namespace SchottkyDiodeWithSeriesResistanceCurvature

/-- For positive x, the factor x/(1 + x)³ of the second derivative d²I/dV² has the derivative (1 − 2x)/(1 + x)⁴ with respect to x. -/
theorem deriv_current_curvature_factor (x : ℝ) (hx : 0 < x) :
    deriv (fun x ↦ x / (1 + x) ^ 3) x = (1 - 2 * x) / (1 + x) ^ 4 := by
  have hder : HasDerivAt (fun x ↦ x / (1 + x) ^ 3) _ x :=
    (hasDerivAt_id' _).fun_div (((hasDerivAt_id' _).const_add 1).fun_pow 3) (by positivity)
  rw [hder.deriv]
  field_simp
  ring

/-- For positive x and y, the Newton step from the trial value x for the equation x + ln x = y, with slope 1 + 1/x, gives x(1 + y − ln x)/(1 + x). -/
theorem newton_step_dimensionless_current (x y : ℝ) (hx : 0 < x) (hy : 0 < y) :
    x - (x + log x - y) / (1 + 1 / x) = x * (1 + y - log x) / (1 + x) := by
  field_simp
  ring

end SchottkyDiodeWithSeriesResistanceCurvature
